import Mathlib

/-!
# Filling, Green function and self-energy of a single Hubbard site

A Hubbard site without hopping or magnetic field is in equilibrium with a reservoir, at vanishing coupling. Its orbital holds up to two electrons, which repel with energy U > 0. Here mu is the Fermi energy minus the orbital energy, and bt = 1/(kT) > 0. The Boltzmann factor is aa = exp(bt·mu) for each singly occupied state and bb = exp(bt·(2mu−U)) for the doubly occupied state. Taken as given are the partition function Zs = 1+2aa+bb, the filling (mean electron number) ns = 2(aa+bb)/Zs, and the Green function per spin Gp = (1−p)/(w+mu) + p/(w+mu−U). Both ps and p denote the occupation per spin, ns/2. The frequency w is an energy measured from the Fermi energy, taken real and positive in the theorems. Dyson's equation defines the self-energy as w+mu−1/Gp; Sig denotes its form as a constant plus a pole.
-/

open Real

namespace FillingGreenFunctionAndSelfEnergy

/-- The probability 1 − ps that a given spin state is empty equals (1 + aa)/Zs. -/
theorem one_minus_spin_occupation (U bt mu aa bb Zs ns ps : ℝ) (hU : 0 < U) (hbt : 0 < bt) (eaa : aa = exp (bt * mu))
    (ebb : bb = exp (bt * (2 * mu - U))) (eZs : Zs = 1 + 2 * aa + bb)
    (ens : ns = 2 * (aa + bb) / Zs) (eps : ps = ns / 2) :
    1 - ps = (1 + aa) / Zs := by
  subst eps ens eZs ebb eaa
  field_simp
  ring

/-- The deviation ns − 1 from half filling equals (bb − 1)/Zs, the probability of double occupation minus that of the empty site. -/
theorem deviation_from_half_filling (U bt mu aa bb Zs ns : ℝ) (hU : 0 < U) (hbt : 0 < bt) (eaa : aa = exp (bt * mu))
    (ebb : bb = exp (bt * (2 * mu - U))) (eZs : Zs = 1 + 2 * aa + bb)
    (ens : ns = 2 * (aa + bb) / Zs) :
    ns - 1 = (bb - 1) / Zs := by
  subst ens eZs ebb eaa
  field_simp
  ring

/-- Away from its two poles, the Green function equals (w + mu − U(1 − p))/((w + mu)(w + mu − U)). -/
theorem green_function_over_common_denominator (U w mu p Gp : ℝ) (hU : 0 < U) (hw : 0 < w) (hp : 0 < p) (hne : w + mu ≠ 0)
    (hne1 : w + mu - U ≠ 0) (hne2 : (w + mu) * (w + mu - U) ≠ 0)
    (eGp : Gp = (1 - p) / (w + mu) + p / (w + mu - U)) :
    Gp = (w + mu - U * (1 - p)) / ((w + mu) * (w + mu - U)) := by
  subst eGp
  field_simp
  ring

/-- Away from the poles and the zero of the Green function, the self-energy w + mu − 1/Gp equals U·p·(w + mu)/(w + mu − U(1 − p)). -/
theorem self_energy_as_single_fraction (U w mu p Gp : ℝ) (hU : 0 < U) (hw : 0 < w) (hp : 0 < p) (hne : w + mu ≠ 0)
    (hne1 : w + mu - U ≠ 0) (hne2 : Gp ≠ 0) (hne3 : w + mu - U * (1 - p) ≠ 0)
    (eGp : Gp = (1 - p) / (w + mu) + p / (w + mu - U)) :
    w + mu - 1 / Gp = U * p * (w + mu) / (w + mu - U * (1 - p)) := by
  subst eGp
  grind

/-- Away from the poles and the zero of the Green function, the self-energy is the Hartree term U·p plus a pole term with residue U²p(1 − p) at w = U(1 − p) − mu. -/
theorem self_energy_eq_hartree_term_plus_pole (U w mu p Gp Sig : ℝ) (hU : 0 < U) (hw : 0 < w) (hp : 0 < p) (hne : w + mu ≠ 0)
    (hne1 : w + mu - U ≠ 0) (hne2 : w + mu - U * (1 - p) ≠ 0) (hne3 : Gp ≠ 0)
    (eGp : Gp = (1 - p) / (w + mu) + p / (w + mu - U))
    (eSig : Sig = U * p + U ^ 2 * p * (1 - p) / (w + mu - U * (1 - p))) :
    w + mu - 1 / Gp = Sig := by
  subst eSig eGp
  grind

/-- The squares of U·p and U(1 − p), the distances of the Green function's two poles from their mean frequency, add up with the weights 1 − p and p to the variance U²p(1 − p). -/
theorem variance_of_two_pole_spectrum (U p : ℝ) (hU : 0 < U) (hp : 0 < p) :
    (1 - p) * (U * p) ^ 2 + p * U ^ 2 * (1 - p) ^ 2 = U ^ 2 * p * (1 - p) := by
  ring

/-- With the occupation per spin set to 1/2, the Hartree term plus the pole term of the self-energy equals U/2 + U²/(4(w + mu − U/2)), away from the pole. -/
theorem self_energy_at_spin_occupation_one_half (U w mu : ℝ) (hU : 0 < U) (hw : 0 < w) (hne : w + mu - U * (1 - 1 / 2) ≠ 0)
    (hne1 : 4 * (w + mu - U / 2) ≠ 0) :
    U * (1 / 2) + U ^ 2 * (1 / 2) * (1 - 1 / 2) / (w + mu - U * (1 - 1 / 2)) = U / 2 + U ^ 2 / (4 * (w + mu - U / 2)) := by
  field_simp
  ring

/-- The derivative of the logarithm of the partition function with respect to mu, at fixed bt and U, divided by bt, equals the filling ns. -/
theorem filling_from_derivative_of_log_partition_function (U bt mu aa bb Zs ns : ℝ) (hU : 0 < U) (hbt : 0 < bt) (eaa : aa = exp (bt * mu))
    (ebb : bb = exp (bt * (2 * mu - U))) (eZs : Zs = 1 + 2 * aa + bb)
    (ens : ns = 2 * (aa + bb) / Zs) :
    deriv (fun mu ↦ log (1 + 2 * exp (bt * mu) + exp (bt * (2 * mu - U)))) mu / bt = ns := by
  subst ens eZs ebb eaa
  have hder : HasDerivAt (fun mu ↦ log (1 + 2 * exp (bt * mu) + exp (bt * (2 * mu - U)))) _ mu :=
    (((((hasDerivAt_id' _).const_mul bt).exp.const_mul 2).const_add 1).fun_add ((((hasDerivAt_id' _).const_mul 2).sub_const U).const_mul bt).exp).log (by positivity)
  rw [hder.deriv]
  field_simp

end FillingGreenFunctionAndSelfEnergy
